import Mathlib

/-!
# Specular beam intensity during random deposition on GaAs(001)

GaAs units land on the columns of an initially flat GaAs(001) surface, independently and at the same mean rate on every column, and each unit stays in the column where it lands. The column heights, counted in layers, then follow a Poisson distribution with mean x, the coverage in layers. Each column sends out one singly scattered wave, all of the same strength, and p is the phase difference in radians, in the specular direction, between the waves from column tops one layer apart. Under these premises the specular intensity, divided by that of the flat starting surface at the same p, is exp(−2x(1 − cos p)). This quotient is called the relative intensity here. Both x and p are taken as positive.
-/

open Real

namespace SpecularBeamIntensityDuringRandomDeposition

/-- At a fixed phase difference, the derivative of the relative intensity with respect to the coverage is −2(1 − cos p) times the relative intensity itself. -/
theorem deriv_relative_intensity_wrt_coverage (x p : ℝ) (hx : 0 < x) (hp : 0 < p) :
    deriv (fun x ↦ exp ((-2) * x * (1 - cos p))) x = (-2) * (1 - cos p) * exp ((-2) * x * (1 - cos p)) := by
  have hder : HasDerivAt (fun x ↦ exp ((-2) * x * (1 - cos p))) _ x :=
    (((hasDerivAt_id' _).const_mul (-2)).mul_const (1 - cos p)).exp
  rw [hder.deriv]
  ring

/-- At a fixed coverage, the derivative of the logarithm of the relative intensity, written as −2x(1 − cos p), with respect to the phase difference is −2x sin p. -/
theorem deriv_log_relative_intensity_wrt_phase (x p : ℝ) (hx : 0 < x) (hp : 0 < p) :
    deriv (fun p ↦ (-2) * x * (1 - cos p)) p = (-2) * x * sin p := by
  have hder : HasDerivAt (fun p ↦ (-2) * x * (1 - cos p)) _ p :=
    ((hasDerivAt_id' _).cos.const_sub 1).const_mul ((-2) * x)
  rw [hder.deriv]
  ring

end SpecularBeamIntensityDuringRandomDeposition
